import Mathlib

/-!
# Capture and emission of electrons by interface states of a MOS capacitor

Interface states of an n-type MOS capacitor exchange electrons with the conduction band, whose electrons obey Boltzmann statistics. The occupancy F of a level at energy E obeys dF/dt = cn·nₛ·(1 − F) − eₙ·F, with cn the capture coefficient, nₛ the interface electron density and eₙ the emission rate. E keeps its distance from the band edge E_c, so a signal leaves eₙ unchanged.

With Fermi level E_F and thermal energy kT, a = (E_c − E_F)/kT at the interface at the dc bias, and s = (E − E_F)/kT. The equilibrium occupancy is f = 1/(1 + exp s). The dc interface electron density is nn = N_c·exp(−a), with N_c the conduction band's effective density of states. A surface-potential change δψ gives nₛ = nn·exp u, where u = qδψ/kT and q is the elementary charge. Detailed balance gives eₙ = cn·nn·(1 − f)/f.
-/

open Real

namespace CaptureAndEmissionOfElectronsBy

/-- For the Fermi occupancy f = 1/(1 + exp s) and a > 0, the factor exp(−a)·(1 − f)/f, which is the emission rate divided by cn·N_c, equals exp(−(a − s)). This is the Boltzmann factor of the level's depth a − s = (E_c − E)/kT below the conduction-band edge. -/
theorem detailed_balance_emission_factor_eq_boltzmann_factor (a s : ℝ) (ha : 0 < a) :
    exp (-a) * (1 - 1 / (1 + exp s)) / (1 / (1 + exp s)) = exp (-(a - s)) := by
  simp only [Real.exp_add, Real.exp_sub, Real.exp_neg]
  field_simp
  ring

/-- With the occupancy held at f and the emission rate fixed at cn·nn·(1 − f)/f, the derivative of the capture rate minus the emission term with respect to u, taken at u = 0, is cn·nn·(1 − f). -/
theorem net_capture_rate_deriv_wrt_reduced_potential (cn nn f : ℝ) (hcn : 0 < cn) (hnn : 0 < nn) (hf : 0 < f) :
    deriv (fun u ↦ cn * nn * exp u * (1 - f - 0) - cn * nn * (1 - f) / f * (f + 0)) 0 = cn * nn * (1 - f) := by
  have hder : HasDerivAt (fun u ↦ cn * nn * exp u * (1 - f - 0) - cn * nn * (1 - f) / f * (f + 0)) _ 0 :=
    (((hasDerivAt_id' _).exp.const_mul (cn * nn)).mul_const (1 - f - 0)).sub_const (cn * nn * (1 - f) / f * (f + 0))
  rw [hder.deriv]
  norm_num

/-- The derivative of the Fermi function f = 1/(1 + exp s) with respect to the reduced energy s is −f·(1 − f). -/
theorem fermi_function_deriv_wrt_reduced_energy (s : ℝ) :
    deriv (fun s ↦ 1 / (1 + exp s)) s = (-(1 / (1 + exp s))) * (1 - 1 / (1 + exp s)) := by
  have hder : HasDerivAt (fun s ↦ 1 / (1 + exp s)) _ s :=
    (hasDerivAt_const _ 1).fun_div ((hasDerivAt_id' _).exp.const_add 1) (by positivity)
  rw [hder.deriv]
  field_simp
  ring

end CaptureAndEmissionOfElectronsBy
